import Mathlib

/-!
# Silicon oxidation: from reaction control to diffusion control

A flat oxide film of thickness x grows on bare silicon in dry O₂. Dissolved O₂ diffuses through it with diffusivity d and reacts at the silicon interface with flux q times the concentration there. cs is the O₂ concentration in the oxide in equilibrium with the gas, and N the number of O₂ molecules built into unit volume of oxide. For fast gas transfer and a uniform flux, the thickness at time t is a/2 · (√(1 + 4bt/a²) − 1), with a = 2d/q and b = 2d·cs/N. If the dissolved O₂ is counted and its concentration stays between 0 and cs, b·t is at most (1 + z)x² + ax, with z = cs/N. Slower gas transfer, with coefficient g, adds a resistance 1/g to the reaction resistance 1/q and the diffusion resistance x/d.
-/

open Real

namespace SiliconOxidationFromReactionControlTo

/-- At the interface concentration cs/(1 + qx/d), the flux consumed by the reaction equals the flux diffusing through the film. -/
theorem reaction_flux_eq_diffusion_flux (x d q cs : ℝ) (hx : 0 < x) (hd : 0 < d) (hq : 0 < q) (hcs : 0 < cs) :
    q * cs / (1 + q * x / d) = d * (cs - cs / (1 + q * x / d)) / x := by
  field_simp
  ring

/-- The growth rate of the film at time 0 is b/a. -/
theorem initial_growth_rate (a b : ℝ) (ha : 0 < a) (hb : 0 < b) :
    deriv (fun t ↦ a / 2 * (√(1 + 4 * b * t / a ^ 2) - 1)) 0 = b / a := by
  have hder : HasDerivAt (fun t ↦ a / 2 * (√(1 + 4 * b * t / a ^ 2) - 1)) _ 0 :=
    ((((((hasDerivAt_id' _).const_mul (4 * b)).div_const (a ^ 2)).const_add 1).sqrt (by positivity)).sub_const 1).const_mul (a / 2)
  rw [hder.deriv]
  grind

/-- At time 3a²/(4b), the film has the thickness a/2. -/
theorem thickness_at_crossover_time (a b : ℝ) (ha : 0 < a) (hb : 0 < b) :
    a / 2 * (√(1 + 4 * b * (3 * a ^ 2 / (4 * b)) / a ^ 2) - 1) = a / 2 := by
  field_simp
  ring

/-- At time 3a²/(4b), the growth rate of the film is b/(2a). -/
theorem growth_rate_at_crossover_time (a b : ℝ) (ha : 0 < a) (hb : 0 < b) :
    deriv (fun t ↦ a / 2 * (√(1 + 4 * b * t / a ^ 2) - 1)) (3 * a ^ 2 / (4 * b)) = b / (2 * a) := by
  have hder : HasDerivAt (fun t ↦ a / 2 * (√(1 + 4 * b * t / a ^ 2) - 1)) _ (3 * a ^ 2 / (4 * b)) :=
    ((((((hasDerivAt_id' _).const_mul (4 * b)).div_const (a ^ 2)).const_add 1).sqrt (by positivity)).sub_const 1).const_mul (a / 2)
  rw [hder.deriv]
  field_simp
  ring

/-- At the thickness a/2, the upper bound on b·t that allows for dissolved O₂ equals (3 + z)a²/4. -/
theorem upper_bound_at_crossover_thickness (a z : ℝ) (ha : 0 < a) (hz : 0 < z) :
    (1 + z) * (a / 2) ^ 2 + a * (a / 2) = (3 + z) * a ^ 2 / 4 := by
  ring

/-- The total resistance on bare silicon, divided by the total resistance when diffusion and reaction resistances are equal, is (1 + q/g)/(2 + q/g). -/
theorem resistance_ratio_with_gas_transfer (q g : ℝ) (hq : 0 < q) (hg : 0 < g) :
    (1 / q + 1 / g) / (2 / q + 1 / g) = (1 + q / g) / (2 + q / g) := by
  field_simp

end SiliconOxidationFromReactionControlTo
